import Mathlib

/-!
# L1₂ ordering on the fcc lattice from three ⟨100⟩ concentration waves

A binary alloy with B fraction cc orders on a rigid fcc lattice (mean-field limit); qq = cc(1−cc). Three ⟨100⟩ waves σⱼ = ±1 share the interaction Fourier component W < 0; t = k_BT/|W|. Superposed with amplitudes e1, e2, e3, they take the values d0, d1, d2, d3 on the four sublattices; esq = e1²+e2²+e3². Order parameters ηⱼ give B occupations cc + ¼Σηⱼσⱼ. Decoupling the interaction introduces a dimensionless field Σhⱼσⱼ, with hⱼ = ηⱼ/(4t) at stationarity. The free energy per site, in units of |W|, is taken to have cubic term −t·qq(1−2cc)h₁h₂h₃ and spinodal t = qq. For L1₂ order at cc = 1/4, all hⱼ equal hh > 0; zz = exp(4hh), Rr = √(1+3zz), and the composition condition gives xi = 1/(1+Rr), the odds n/(1−n) of B occupation n on the three B-poor sublattices.
-/

open Real

namespace LOrderingOnTheFccLattice

/-- The square of a superposition of the three ⟨100⟩ waves, averaged over the four sublattices, equals the sum esq of the squared amplitudes. -/
theorem sublattice_mean_square_eq_sum_of_squared_amplitudes (e1 e2 e3 d0 d1 d2 d3 esq : ℝ) (ed0 : d0 = e1 + e2 + e3) (ed1 : d1 = e1 - e2 - e3)
    (ed2 : d2 = (-e1) + e2 - e3) (ed3 : d3 = (-e1) - e2 + e3)
    (eesq : esq = e1 ^ 2 + e2 ^ 2 + e3 ^ 2) :
    (d0 ^ 2 + d1 ^ 2 + d2 ^ 2 + d3 ^ 2) / 4 = esq := by
  subst eesq ed3 ed2 ed1 ed0
  ring

/-- The cube of a superposition of the three ⟨100⟩ waves, averaged over the four sublattices, equals 6·e1·e2·e3, six times the product of the amplitudes. -/
theorem sublattice_mean_cube_eq_six_times_amplitude_product (e1 e2 e3 d0 d1 d2 d3 : ℝ) (ed0 : d0 = e1 + e2 + e3) (ed1 : d1 = e1 - e2 - e3)
    (ed2 : d2 = (-e1) + e2 - e3) (ed3 : d3 = (-e1) - e2 + e3) :
    (d0 ^ 3 + d1 ^ 3 + d2 ^ 3 + d3 ^ 3) / 4 = 6 * e1 * e2 * e3 := by
  subst ed3 ed2 ed1 ed0
  ring

/-- At the spinodal t = qq, the coefficient −qq·cc(1−cc)(1−2cc) of h₁h₂h₃, divided by (4qq)³ for the substitution hⱼ = ηⱼ/(4qq), gives −(1−2cc)/(64qq) as the coefficient of the order-parameter product η₁η₂η₃. -/
theorem cubic_coefficient_at_spinodal_in_order_parameters (cc qq : ℝ) (hcc : 0 < cc) (hne : (4 * qq) ^ 3 ≠ 0) (hne1 : 64 * qq ≠ 0)
    (eqq : qq = cc * (1 - cc)) :
    (-qq) * (cc * (1 - cc)) * (1 - 2 * cc) / (4 * qq) ^ 3 = (-(1 - 2 * cc)) / (64 * qq) := by
  subst eqq
  field_simp
  ring

/-- With odds xi = 1/(1+Rr), the B occupation xi/(1+xi) of each of the three B-poor sublattices equals 1/(Rr+2). -/
theorem b_poor_sublattice_occupation_from_odds (hh zz Rr xi : ℝ) (hhh : 0 < hh) (ezz : zz = exp (4 * hh)) (eRr : Rr = √(1 + 3 * zz))
    (exi : xi = 1 / (1 + Rr)) :
    xi / (1 + xi) = 1 / (Rr + 2) := by
  subst exi eRr ezz
  field_simp
  ring

/-- The derivative of Rr = √(1+3·exp(4hh)) with respect to the common field amplitude hh equals 2(Rr²−1)/Rr. -/
theorem derivative_of_auxiliary_root_wrt_field_amplitude (hh zz Rr : ℝ) (hhh : 0 < hh) (ezz : zz = exp (4 * hh)) (eRr : Rr = √(1 + 3 * zz)) :
    deriv (fun hh ↦ √(1 + 3 * exp (4 * hh))) hh = 2 * (Rr ^ 2 - 1) / Rr := by
  subst eRr ezz
  have hder : HasDerivAt (fun hh ↦ √(1 + 3 * exp (4 * hh))) _ hh :=
    ((((hasDerivAt_id' _).const_mul 4).exp.const_mul 3).const_add 1).sqrt (by positivity)
  rw [hder.deriv]
  rw [Real.sq_sqrt (by positivity)]
  ring

end LOrderingOnTheFccLattice
